import Mathlib

/-!
# Efficiency of a linearly coupled converter, with a thermoelectric leg and a dc motor

A steady-state converter has fluxes linear in the forces: J1 = L11·X1+L12·X (driven) and J2 = L12·X1+L22·X (driving), X being the driving force. The coupling is q = L12/√(L11·L22); u is X1 divided by the stopping force −L12·X/L11. The reduced efficiency −J1·X1/(J2·X) is q²u(1−u)/(1−q²u).

A thermoelectric leg has electrical conductance Gc, Seebeck coefficient Sb, zero-current thermal conductance Kc, cold-end temperature Tm, temperature difference ΔT and load voltage U. To first order, with Peltier coefficient Sb·Tm (Kelvin relation), current and heat flow are I = Gc·(Sb·ΔT−U) and Kc·ΔT+Sb·Tm·I; the forces are x1 = −U/Tm, x2 = ΔT/Tm².

A dc motor at temperature Tm has winding resistance r, back-voltage and torque constant m, viscous friction coefficient f, supply voltage V and angular speed ω. Current and load torque are I = (V−m·ω)/r and m·I−f·ω; the forces are x1 = −ω/Tm, x2 = V/Tm.
-/

open Real

namespace EfficiencyOfALinearlyCoupledConverter

/-- For positive L11, L22, X, q and u, when X1 is u times the stopping force, the output −J1·X1 equals q²·L22·X²·u(1−u). -/
theorem output_in_terms_of_reduced_force (L11 L22 X q u L12 X1 J1 : ℝ) (hL11 : 0 < L11) (hL22 : 0 < L22) (hX : 0 < X) (hq : 0 < q)
    (hu : 0 < u) (eL12 : L12 = q * √(L11 * L22)) (eX1 : X1 = (-u) * L12 * X / L11)
    (eJ1 : J1 = L11 * X1 + L12 * X) :
    (-J1) * X1 = q ^ 2 * L22 * X ^ 2 * u * (1 - u) := by
  subst eJ1 eX1 eL12
  field_simp
  rw [Real.sq_sqrt (by positivity)]
  ring

/-- At half the stopping force, u = 1/2, the reduced efficiency q²u(1−u)/(1−q²u) equals q²/(2(2−q²)), for q > 0 and nonzero denominators. -/
theorem reduced_efficiency_at_half_stopping_force (q : ℝ) (hq : 0 < q) (hne : 1 - q ^ 2 * (1 / 2) ≠ 0) (hne1 : 2 * (2 - q ^ 2) ≠ 0) :
    q ^ 2 * (1 / 2) * (1 - 1 / 2) / (1 - q ^ 2 * (1 / 2)) = q ^ 2 / (2 * (2 - q ^ 2)) := by
  field_simp
  ring

/-- For the thermoelectric leg with positive parameters and positive x1 and x2, the derivative of the current with respect to the thermal force x2 equals the derivative of the heat flow with respect to the electrical force x1. -/
theorem thermoelectric_cross_coefficients_equal (Gc Sb Kc Tm x1 x2 : ℝ) (hGc : 0 < Gc) (hSb : 0 < Sb) (hKc : 0 < Kc) (hTm : 0 < Tm)
    (hx1 : 0 < x1) (hx2 : 0 < x2) :
    deriv (fun x2 ↦ Gc * (Sb * Tm ^ 2 * x2 + Tm * x1)) x2 = deriv (fun x1 ↦ Kc * Tm ^ 2 * x2 + Sb * Tm * (Gc * (Sb * Tm ^ 2 * x2 + Tm * x1))) x1 := by
  have hder1 : HasDerivAt (fun x2 ↦ Gc * (Sb * Tm ^ 2 * x2 + Tm * x1)) _ x2 :=
    (((hasDerivAt_id' _).const_mul (Sb * Tm ^ 2)).add_const (Tm * x1)).const_mul Gc
  have hder2 : HasDerivAt (fun x1 ↦ Kc * Tm ^ 2 * x2 + Sb * Tm * (Gc * (Sb * Tm ^ 2 * x2 + Tm * x1))) _ x1 :=
    (((((hasDerivAt_id' _).const_mul Tm).const_add (Sb * Tm ^ 2 * x2)).const_mul Gc).const_mul (Sb * Tm)).const_add (Kc * Tm ^ 2 * x2)
  rw [hder1.deriv, hder2.deriv]
  ring

/-- For the dc motor with positive parameters and positive x1 and x2, the derivative of the load torque with respect to the electrical force x2 equals the derivative of the current with respect to the mechanical force x1. -/
theorem motor_cross_coefficients_equal (Tm x1 x2 r m f : ℝ) (hTm : 0 < Tm) (hx1 : 0 < x1) (hx2 : 0 < x2) (hr : 0 < r)
    (hm : 0 < m) (hf : 0 < f) :
    deriv (fun x2 ↦ m * ((Tm * x2 + m * Tm * x1) / r) + f * Tm * x1) x2 = deriv (fun x1 ↦ (Tm * x2 + m * Tm * x1) / r) x1 := by
  have hder1 : HasDerivAt (fun x2 ↦ m * ((Tm * x2 + m * Tm * x1) / r) + f * Tm * x1) _ x2 :=
    (((((hasDerivAt_id' _).const_mul Tm).add_const (m * Tm * x1)).div_const r).const_mul m).add_const (f * Tm * x1)
  have hder2 : HasDerivAt (fun x1 ↦ (Tm * x2 + m * Tm * x1) / r) _ x1 :=
    (((hasDerivAt_id' _).const_mul (m * Tm)).const_add (Tm * x2)).div_const r
  rw [hder1.deriv, hder2.deriv]
  ring

/-- For the dc motor with load torque τ, positive parameters and positive x1 and x2, the squared coupling (∂τ/∂x2)(∂I/∂x1)/((∂τ/∂x1)(∂I/∂x2)), its denominator being nonzero, equals m²/(m² + r·f). -/
theorem motor_squared_coupling (Tm x1 x2 r m f : ℝ) (hTm : 0 < Tm) (hx1 : 0 < x1) (hx2 : 0 < x2) (hr : 0 < r)
    (hm : 0 < m) (hf : 0 < f)
    (hne : deriv (fun x1 ↦ m * ((Tm * x2 + m * Tm * x1) / r) + f * Tm * x1) x1 * deriv (fun x2 ↦ (Tm * x2 + m * Tm * x1) / r) x2 ≠ 0) :
    deriv (fun x2 ↦ m * ((Tm * x2 + m * Tm * x1) / r) + f * Tm * x1) x2 * deriv (fun x1 ↦ (Tm * x2 + m * Tm * x1) / r) x1 / (deriv (fun x1 ↦ m * ((Tm * x2 + m * Tm * x1) / r) + f * Tm * x1) x1 * deriv (fun x2 ↦ (Tm * x2 + m * Tm * x1) / r) x2) = m ^ 2 / (m ^ 2 + r * f) := by
  have hder1 : HasDerivAt (fun x2 ↦ m * ((Tm * x2 + m * Tm * x1) / r) + f * Tm * x1) _ x2 :=
    (((((hasDerivAt_id' _).const_mul Tm).add_const (m * Tm * x1)).div_const r).const_mul m).add_const (f * Tm * x1)
  have hder2 : HasDerivAt (fun x1 ↦ (Tm * x2 + m * Tm * x1) / r) _ x1 :=
    (((hasDerivAt_id' _).const_mul (m * Tm)).const_add (Tm * x2)).div_const r
  have hder3 : HasDerivAt (fun x1 ↦ m * ((Tm * x2 + m * Tm * x1) / r) + f * Tm * x1) _ x1 :=
    (((((hasDerivAt_id' _).const_mul (m * Tm)).const_add (Tm * x2)).div_const r).const_mul m).fun_add ((hasDerivAt_id' _).const_mul (f * Tm))
  have hder4 : HasDerivAt (fun x2 ↦ (Tm * x2 + m * Tm * x1) / r) _ x2 :=
    (((hasDerivAt_id' _).const_mul Tm).add_const (m * Tm * x1)).div_const r
  rw [hder1.deriv, hder2.deriv, hder3.deriv, hder4.deriv]
  field_simp

end EfficiencyOfALinearlyCoupledConverter
